import Mathlib

/-!
# Fowler–Nordheim programming of a floating-gate cell under a voltage ramp

A floating gate with charge qq has capacitance cc to the control gate, at voltage vg, and ct to the grounded silicon. Other capacitances, built-in voltages and oxide charge are neglected. The coupling ratio is aa = cc/(cc + ct) and the threshold shift is −qq/cc. Electrons tunnel through oxide of thickness tt with current density J = k·E²·exp(−bb/E), where E is the field and k, bb are the Fowler–Nordheim constants. As vg rises at rate rr, the field settles at E*, and the threshold shift lags behind vg by U* = tt·E*/aa. The steepness d ln J/d ln E at E* is n, and small field errors decay with time constant τ. The variable x denotes E in the steepness theorem, E* in the settling-time theorem and n in the last theorem. All variables in the theorems, including qq, are assumed positive.
-/

open Real

namespace FowlerNordheimProgrammingOfAFloating

/-- With the floating gate at the potential cc/(cc + ct)·(vg + qq/cc), the charges on the tunnel capacitor and the control capacitor add up to the floating-gate charge qq, here taken positive. -/
theorem floating_gate_potential_satisfies_charge_balance (cc ct vg qq : ℝ) (hcc : 0 < cc) (hct : 0 < ct) (hvg : 0 < vg) (hqq : 0 < qq) :
    ct * (cc / (cc + ct)) * (vg + qq / cc) + cc * (cc / (cc + ct) * (vg + qq / cc) - vg) = qq := by
  field_simp
  ring

/-- At oxide field x, the steepness of the Fowler–Nordheim law, x times the derivative of ln J with respect to x, equals 2 + bb/x. -/
theorem fowler_nordheim_steepness (x k bb : ℝ) (hx : 0 < x) (hk : 0 < k) (hbb : 0 < bb) :
    x * deriv (fun x ↦ log (k * x ^ 2 * exp ((-bb) / x))) x = 2 + bb / x := by
  have hder : HasDerivAt (fun x ↦ log (k * x ^ 2 * exp ((-bb) / x))) _ x :=
    ((((hasDerivAt_id' _).fun_pow 2).const_mul k).fun_mul ((hasDerivAt_const _ (-bb)).fun_div (hasDerivAt_id' _) (by positivity)).exp).log (by positivity)
  rw [hder.deriv]
  field_simp
  ring

/-- At settled field x, the expression tt·x²/(aa·rr·(bb + 2x)) for the settling time τ equals the lag tt·x/aa divided by the product of the steepness 2 + bb/x and the ramp rate rr. -/
theorem settling_time_eq_lag_div_steepness_mul_rate (x aa tt rr bb : ℝ) (hx : 0 < x) (haa : 0 < aa) (htt : 0 < tt) (hrr : 0 < rr)
    (hbb : 0 < bb) :
    tt * x ^ 2 / (aa * rr * (bb + 2 * x)) = tt * x / aa / ((2 + bb / x) * rr) := by
  field_simp
  ring

/-- For steepness x, the term g = 2(x − 1)/x², which enters the settling-time exponent d ln τ/d ln rr = g − 1, satisfies 1/2 − g = (x − 2)²/(2x²). -/
theorem half_sub_settling_exponent_term_eq_square_ratio (x : ℝ) (hx : 0 < x) :
    1 / 2 - 2 * (x - 1) / x ^ 2 = (x - 2) ^ 2 / (2 * x ^ 2) := by
  field_simp
  ring

end FowlerNordheimProgrammingOfAFloating
